import Mathlib

/-!
# Defocus of a projection lens: path lengths and axial intensity

An aberration-free lens with a full circular pupil focuses monochromatic light of wavelength λ in vacuum. A converging spherical wavefront of radius Rw is centred on best focus. The light is observed at a point on the optical axis, a distance z > 0 beyond best focus. The marginal ray makes an angle with the axis whose cosine is ca. From the wavefront to this point, the axial path has length Rw + z and the marginal path has length √(Rw² + 2·Rw·z·ca + z²).

For a distant pupil and a scalar field with equal amplitude per unit solid angle within the cone, the axial intensity relative to best focus is (sin x / x)², where x = πz(1 − ca)/λ. The derivative of sin x / x with respect to x is (x cos x − sin x)/x².
-/

open Real

namespace DefocusOfAProjectionLensPath

/-- The square of the axial path length minus the square of the marginal path length equals 2·Rw·z·(1 − ca). -/
theorem axial_sq_sub_marginal_sq_path_length (z Rw ca : ℝ) (hz : 0 < z) (hRw : 0 < Rw) (hca : 0 < ca) :
    (Rw + z) ^ 2 - (Rw ^ 2 + 2 * Rw * z * ca + z ^ 2) = 2 * Rw * z * (1 - ca) := by
  ring

/-- The numerator x cos x − sin x in the slope of the relative axial amplitude sin x / x has the derivative −x sin x with respect to x, for x > 0. -/
theorem deriv_numerator_of_axial_amplitude_slope (x : ℝ) (hx : 0 < x) :
    deriv (fun x ↦ x * cos x - sin x) x = (-x) * sin x := by
  have hder : HasDerivAt (fun x ↦ x * cos x - sin x) _ x :=
    ((hasDerivAt_id' _).fun_mul (hasDerivAt_id' _).cos).fun_sub (hasDerivAt_id' _).sin
  rw [hder.deriv]
  ring

end DefocusOfAProjectionLensPath
